import Mathlib

/-!
# P and R branches: Coriolis line positions and the apparent rotational constant of a smoothed band

A rigid rotor absorbs from its vibrational ground state. Bs is its rotational constant, equal in both vibrational states; energies are in wavenumbers. J and J′ are the lower and upper total angular momenta, and the lower rotational energy is Bs·J(J+1).

For a triply degenerate fundamental of a spherical top, zs is the Coriolis constant ζ. The frame's angular momentum remains J, so the upper rotational plus Coriolis energy is Bs·J′(J′+1) − Bs·zs·[J′(J′+1) + 2 − J(J+1)].

For a linear molecule, th = kT/hc, and q = w² is the squared full width at half maximum of the Gaussian smoothing the band. The separation of the P and R maxima is Δ₀ = √(8·Bs·th) at zero width. Its first-order form in q, Δ = Δ₀[1 + q/(4 ln 2·Δ₀²)], is taken as given. The apparent rotational constant is Δ²/(8·th); log is the natural logarithm.
-/

open Real

namespace PAndRBranchesCoriolisLine

/-- The R line (J′ = J + 1) of the spherical top is displaced from the vibrational wavenumber by −2·Bs·zs + 2·Bs·(1 − zs)·(J + 1). -/
theorem spherical_top_r_branch_line_position (J Bs zs : ℝ) (hJ : 0 < J) (hBs : 0 < Bs) :
    Bs * (J + 1) * (J + 2) - Bs * zs * ((J + 1) * (J + 2) + 2 - J * (J + 1)) - Bs * J * (J + 1) = (-2) * Bs * zs + 2 * Bs * (1 - zs) * (J + 1) := by
  ring

/-- The P line (J′ = J − 1) of the spherical top is displaced from the vibrational wavenumber by −2·Bs·zs − 2·Bs·(1 − zs)·J. -/
theorem spherical_top_p_branch_line_position (J Bs zs : ℝ) (hJ : 0 < J) (hBs : 0 < Bs) :
    Bs * (J - 1) * J - Bs * zs * ((J - 1) * J + 2 - J * (J + 1)) - Bs * J * (J + 1) = (-2) * Bs * zs - 2 * Bs * (1 - zs) * J := by
  ring

/-- For the linear molecule, with the first-order separation Δ, the derivative of the apparent rotational constant Δ²/(8·th) with respect to the squared width q is 1/(16 ln 2·th) at q = 0. -/
theorem apparent_rotational_constant_slope_in_squared_width (Bs th : ℝ) (hBs : 0 < Bs) (hth : 0 < th) (hne : 4 * log 2 * 8 * Bs * th ≠ 0)
    (hne1 : 16 * log 2 * th ≠ 0) :
    deriv (fun q ↦ 8 * Bs * th * (1 + q / (4 * log 2 * 8 * Bs * th)) ^ 2 / (8 * th)) 0 = 1 / (16 * log 2 * th) := by
  have hder : HasDerivAt (fun q ↦ 8 * Bs * th * (1 + q / (4 * log 2 * 8 * Bs * th)) ^ 2 / (8 * th)) _ 0 :=
    (((((hasDerivAt_id' _).div_const (4 * log 2 * 8 * Bs * th)).const_add 1).fun_pow 2).const_mul (8 * Bs * th)).div_const (8 * th)
  rw [hder.deriv]
  grind

end PAndRBranchesCoriolisLine
